import Mathlib

/-!
# Finite-size errors in a periodic cell: Epstein pole term and plasmon contributions

Quantum Monte Carlo energies in a periodic cell contain sums over wave vectors where the infinite system has integrals. A small-k term proportional to k^aa in the summand gives an error proportional to z(−aa). Here z(s) is the analytically continued Epstein sum of |y|^(−s) over the nonzero points y of the reciprocal lattice, scaled to unit cell volume, in dd dimensions. Splitting the integral for π^(−s/2)Γ(s/2)z(s) yields the pole term 2·dd/(s(s − dd)); b denotes s − dd.

For a two-dimensional electron sheet, k is the wave number, mm the effective mass, nn the areal density, hb the reduced Planck constant and om the plasma frequency at k, defined through the Coulomb transform v = mm·om²/(nn·k²). The kinetic and potential summands per particle are (hb²/(4·mm))·k²·u·(1 − S) and v·(S − 1)/2. The assumed leading small-k forms are u = mm·om/(hb·nn·k²) for the Jastrow function and S = hb·k²/(2·mm·om) for the structure factor.
-/

open Real

namespace FiniteSizeErrorsInAPeriodic

/-- For s = dd + b with dd and b positive, the fractions 2/(s − dd) − 2/s combine into the pole term 2·dd/(s(s − dd)). -/
theorem epstein_pole_fractions_combine (b dd : ℝ) (hb : 0 < b) (hdd : 0 < dd) (hne : dd + b - dd ≠ 0)
    (hne1 : (dd + b) * (dd + b - dd) ≠ 0) :
    2 / (dd + b - dd) - 2 / (dd + b) = 2 * dd / ((dd + b) * (dd + b - dd)) := by
  field_simp
  ring

/-- In two dimensions and at s = −aa with aa positive, the pole term equals 2/aa − 2/(2 + aa). -/
theorem epstein_pole_term_in_two_dimensions (aa : ℝ) (haa : 0 < aa) (hne : (-aa) * ((-aa) - 2) ≠ 0) :
    2 * 2 / ((-aa) * ((-aa) - 2)) = 2 / aa - 2 / (2 + aa) := by
  grind

/-- With the assumed small-k Jastrow function u, the kinetic term (hb²/(4·mm))·k²·u equals hb·om/(4·nn), the plasmon energy divided by four times the density. -/
theorem kinetic_plasmon_term_eq_plasmon_energy_over_four_density (k mm nn om hb : ℝ) (hk : 0 < k) (hmm : 0 < mm) (hnn : 0 < nn) (hom : 0 < om)
    (hhb : 0 < hb) :
    hb ^ 2 / (4 * mm) * k ^ 2 * mm * om / (hb * nn * k ^ 2) = hb * om / (4 * nn) := by
  field_simp

/-- With the Coulomb transform v written through the plasma frequency and the assumed small-k structure factor S, the potential term v·S/2 equals hb·om/(4·nn). -/
theorem potential_plasmon_term_eq_plasmon_energy_over_four_density (k mm nn om hb : ℝ) (hk : 0 < k) (hmm : 0 < mm) (hnn : 0 < nn) (hom : 0 < om)
    (hhb : 0 < hb) :
    mm * om ^ 2 / (nn * k ^ 2) * (hb * k ^ 2 / (2 * mm * om)) / 2 = hb * om / (4 * nn) := by
  field_simp
  ring

end FiniteSizeErrorsInAPeriodic
